import Mathlib

/-!
# Oxygen buffering and leak rate in a hydrogen–water furnace gas

A closed furnace holds an ideal gas of H₂ and H₂O at fixed temperature T, with H₂ + ½O₂ ⇌ H₂O at equilibrium (constant K). Each added O atom turns one H₂ into H₂O; free O₂ is neglected in this balance. M is the total amount of H₂ and H₂O, y the water fraction before oxygen is added, and n the added amount of O atoms. Oxygen pressure is relative to standard pressure.

A Nernst oxygen sensor at T has a constant reference pressure. Two runs start with the same M and y. In run A, a known dose of O atoms lowers the voltage by D, with x = 2FD/(RT), and gives the final water fraction YA. In run B, an O₂ leak of known duration gives z, defined like x from its own voltage drop, and YB. The balances give M = dose/(YA − y) and leak rate = M(YB − y)/duration, in O atoms.
-/

open Real

namespace OxygenBufferingAndLeakRateIn

/-- The derivative of the logarithm of the oxygen pressure with respect to the added amount n of O atoms, taken at n = 0, is 2/(M y (1 − y)). -/
theorem deriv_log_oxygen_pressure_wrt_added_oxygen (y M K : ℝ) (hy : 0 < y) (hM : 0 < M) (hK : 0 < K) (hne : K * (M - M * y - 0) ≠ 0)
    (hne1 : M * y * (1 - y) ≠ 0) :
    deriv (fun n ↦ 2 * log ((M * y + n) / (K * (M - M * y - n)))) 0 = 2 / (M * y * (1 - y)) := by
  have hder : HasDerivAt (fun n ↦ 2 * log ((M * y + n) / (K * (M - M * y - n)))) _ 0 :=
    ((((hasDerivAt_id' _).const_add (M * y)).fun_div (((hasDerivAt_id' _).const_sub (M - M * y)).const_mul K) (by positivity)).log (by positivity)).const_mul 2
  rw [hder.deriv]
  grind

/-- At a water fraction of one half, the sensitivity 2/(M y (1 − y)) equals 8/M. -/
theorem oxygen_sensitivity_at_half_water (M : ℝ) (hM : 0 < M) (hne : M * (1 / 2) * (1 - 1 / 2) ≠ 0) :
    2 / (M * (1 / 2) * (1 - 1 / 2)) = 8 / M := by
  ring

/-- At fixed dose and fixed x, the derivative of the logarithm of the gas amount inferred from run A with respect to ln y is −(1 − y − YA)/(1 − y). -/
theorem log_sensitivity_of_gas_amount_to_initial_water (y x YA : ℝ) (hy : 0 < y) (hx : 0 < x) (hne : 1 - y + y * exp x ≠ 0) (hne1 : YA - y ≠ 0)
    (hne2 : 1 - y ≠ 0) (eYA : YA = y * exp x / (1 - y + y * exp x)) :
    (-y) * deriv (fun y ↦ y * exp x / (1 - y + y * exp x) - y) y / (YA - y) = (-(1 - y - YA)) / (1 - y) := by
  subst eYA
  have hder : HasDerivAt (fun y ↦ y * exp x / (1 - y + y * exp x) - y) _ y :=
    (((hasDerivAt_id' _).mul_const (exp x)).fun_div (((hasDerivAt_id' _).const_sub 1).fun_add ((hasDerivAt_id' _).mul_const (exp x))) hne).fun_sub (hasDerivAt_id' _)
  rw [hder.deriv]
  grind

/-- At fixed dose and fixed y, the derivative of the logarithm of the gas amount inferred from run A with respect to the scaled voltage drop x is −YA(1 − YA)/(YA − y). -/
theorem log_sensitivity_of_gas_amount_to_voltage_drop (y x YA : ℝ) (hy : 0 < y) (hx : 0 < x) (hne : 1 - y + y * exp x ≠ 0) (hne1 : YA - y ≠ 0)
    (eYA : YA = y * exp x / (1 - y + y * exp x)) :
    (-deriv (fun x ↦ y * exp x / (1 - y + y * exp x) - y) x) / (YA - y) = (-YA) * (1 - YA) / (YA - y) := by
  subst eYA
  have hder : HasDerivAt (fun x ↦ y * exp x / (1 - y + y * exp x) - y) _ x :=
    (((hasDerivAt_id' _).exp.const_mul y).fun_div (((hasDerivAt_id' _).exp.const_mul y).const_add (1 - y)) hne).sub_const y
  rw [hder.deriv]
  field_simp

/-- At fixed M, y and leak duration, the derivative of the logarithm of the leak rate inferred from run B with respect to the scaled voltage drop z is YB(1 − YB)/(YB − y). -/
theorem log_sensitivity_of_leak_rate_to_voltage_drop (y z YB : ℝ) (hy : 0 < y) (hz : 0 < z) (hne : 1 - y + y * exp z ≠ 0) (hne1 : YB - y ≠ 0)
    (eYB : YB = y * exp z / (1 - y + y * exp z)) :
    deriv (fun z ↦ y * exp z / (1 - y + y * exp z) - y) z / (YB - y) = YB * (1 - YB) / (YB - y) := by
  subst eYB
  have hder : HasDerivAt (fun z ↦ y * exp z / (1 - y + y * exp z) - y) _ z :=
    (((hasDerivAt_id' _).exp.const_mul y).fun_div (((hasDerivAt_id' _).exp.const_mul y).const_add (1 - y)) hne).sub_const y
  rw [hder.deriv]
  field_simp

end OxygenBufferingAndLeakRateIn
